import Mathlib

/-!
# Wall energy of a cooled circuit with scaled supply voltage

A circuit switches a capacitance C, at ambient temperature T₀ with supply V₀ and no cooler. Cooled to T = xT₀, it turns the energy CV² into heat per cycle at supply V. A cooler moves this heat to T₀, needing 1/g times the work of a Carnot cooler. The wall energy is heat plus cooler work per cycle, in units of CV₀². The supply is either scaled with temperature, V = xV₀, or held at V = yV₀.

For the transistor film, t is the thermal energy kT and s the energy width of an exponential band tail below a two-dimensional subband with constant density of states g₀. With t > s and the Fermi level far below the band edge, at depth d, the electron density is g₀ exp(−d/t) times a prefactor, to which tail and band contribute 1/(1/s − 1/t) and t.
-/

open Real

namespace WallEnergyOfACooledCircuit

/-- With the scaled supply, the circuit's heat x² and the cooler's work (x − x²)/g add up to the wall energy x²[1 + (1 − x)/(gx)]. -/
theorem heat_plus_cooler_work_eq_wall_energy (x g : ℝ) (hx : 0 < x) (hg : 0 < g) :
    x ^ 2 + (x - x ^ 2) / g = x ^ 2 * (1 + (1 - x) / (g * x)) := by
  field_simp

/-- The wall energy with the scaled supply is the quadratic x/g − (1/g − 1)x² in the temperature ratio x. -/
theorem wall_energy_as_quadratic_in_temperature_ratio (x g : ℝ) (hx : 0 < x) (hg : 0 < g) :
    x / g - (1 / g - 1) * x ^ 2 = x ^ 2 * (1 + (1 - x) / (g * x)) := by
  field_simp
  ring

/-- With the scaled supply, the circuit's saving 1 − x² less the cooler's work x(1 − x)/g equals (1 − x)(1 + x − x/g). -/
theorem net_saving_factored (x g : ℝ) (hx : 0 < x) (hg : 0 < g) :
    1 - x ^ 2 - x * (1 - x) / g = (1 - x) * (1 + x - x / g) := by
  ring

/-- The temperature ratio x = g/(1 − g) solves (1/g − 1)x² − x/g + 1 = 0, the condition that the wall energy with the scaled supply equals the ambient value. -/
theorem break_even_ratio_is_root (g : ℝ) (hg : 0 < g) (hne : 1 - g ≠ 0) :
    (1 / g - 1) * (g / (1 - g)) ^ 2 - g / (1 - g) / g + 1 = 0 := by
  field_simp
  ring

/-- With the scaled supply, the derivative of the wall energy with respect to x is [1 − 2x(1 − g)]/g. -/
theorem deriv_wall_energy_scaled_supply (x g : ℝ) (hx : 0 < x) (hg : 0 < g) :
    deriv (fun x ↦ x ^ 2 * (1 + (1 - x) / (g * x))) x = (1 - 2 * x * (1 - g)) / g := by
  have hder : HasDerivAt (fun x ↦ x ^ 2 * (1 + (1 - x) / (g * x))) _ x :=
    ((hasDerivAt_id' _).fun_pow 2).fun_mul ((((hasDerivAt_id' _).const_sub 1).fun_div ((hasDerivAt_id' _).const_mul g) (by positivity)).const_add 1)
  rw [hder.deriv]
  field_simp
  ring

/-- The contributions of the tail, 1/(1/s − 1/t), and of the band, t, to the prefactor of the electron density add up to t²/(t − s). -/
theorem tail_plus_band_density_prefactor (t s : ℝ) (ht : 0 < t) (hs : 0 < s) (hne : 1 / s - 1 / t ≠ 0) (hne1 : t - s ≠ 0) :
    1 / (1 / s - 1 / t) + t = t ^ 2 / (t - s) := by
  field_simp
  ring

/-- With the supply held at yV₀, the derivative of the wall energy with respect to x is −y²/(gx²). -/
theorem deriv_wall_energy_fixed_supply (x g y : ℝ) (hx : 0 < x) (hg : 0 < g) (hy : 0 < y) :
    deriv (fun x ↦ y ^ 2 * (1 + (1 - x) / (g * x))) x = (-y ^ 2) / (g * x ^ 2) := by
  have hder : HasDerivAt (fun x ↦ y ^ 2 * (1 + (1 - x) / (g * x))) _ x :=
    ((((hasDerivAt_id' _).const_sub 1).fun_div ((hasDerivAt_id' _).const_mul g) (by positivity)).const_add 1).const_mul (y ^ 2)
  rw [hder.deriv]
  field_simp
  ring

end WallEnergyOfACooledCircuit
